import Mathlib

/-!
# Electron beam blanker during a linear voltage ramp

Electrons (charge −e, speed vs along z) cross ideal beam-blanker plates of length vs·Ts, centred at z = 0, in time Ts. An electron passes the centre at time tc and reaches z = vs·tau at tc + tau; w is the fraction of its transit remaining. During a linear ramp starting at t = 0, the uniform field is E_x = −k·t. Deflections are treated to first order.

Neglecting magnetic forces, the backward-extended outgoing ray is shifted at z = 0 by minus the transit integral of the transverse acceleration's time derivative, weighted by K = (Ts²/4 − tau²)/2.

The last two theorems include the model magnetic field B_x = 0, B_y = s·k·z/cs², B_z = −(1−s)·k·y/cs², where cs is the speed of light, x and y are transverse coordinates, and s divides the field between transverse and axial directions.
-/

open Real

namespace ElectronBeamBlankerDuringALinear

/-- With magnetic forces neglected and the whole transit within the ramp, the outgoing ray pivots about z = (vs·Ts)²/(12·vs·tc). At the earliest such crossing time, tc = Ts/2, this expression equals one sixth of the plate length vs·Ts. -/
theorem electric_only_pivot_at_earliest_full_transit_eq_sixth_of_length (Ts vs : ℝ) (hTs : 0 < Ts) (hvs : 0 < vs) :
    (vs * Ts) ^ 2 / (12 * vs * (Ts / 2)) = vs * Ts / 6 := by
  field_simp
  ring

/-- At tau = Ts/2 − w·Ts, where the fraction w of the transit remains, the weight K = (Ts²/4 − tau²)/2 equals Ts²·w·(1 − w)/2. -/
theorem shift_weight_in_terms_of_remaining_transit_fraction (w Ts : ℝ) (hTs : 0 < Ts) :
    (Ts ^ 2 / 4 - (Ts / 2 - w * Ts) ^ 2) / 2 = Ts ^ 2 * w * (1 - w) / 2 := by
  ring

/-- The model fields satisfy the x component of the vacuum Ampère–Maxwell law: ∂B_z/∂y − ∂B_y/∂z equals the time derivative of E_x divided by cs². Here tc serves as the time variable, so E_x = −k·tc. -/
theorem model_fields_satisfy_ampere_maxwell_x_component (tc z y k cs s : ℝ) (hk : 0 < k) (hcs : 0 < cs) (hs : 0 < s) :
    deriv (fun y ↦ (-(1 - s)) * k * y / cs ^ 2) y - deriv (fun z ↦ s * k * z / cs ^ 2) z = deriv (fun tc ↦ (-k) * tc) tc / cs ^ 2 := by
  have hder1 : HasDerivAt (fun y ↦ (-(1 - s)) * k * y / cs ^ 2) _ y :=
    ((hasDerivAt_id' _).const_mul ((-(1 - s)) * k)).div_const (cs ^ 2)
  have hder2 : HasDerivAt (fun z ↦ s * k * z / cs ^ 2) _ z :=
    ((hasDerivAt_id' _).const_mul (s * k)).div_const (cs ^ 2)
  have hder3 : HasDerivAt (fun tc ↦ (-k) * tc) _ tc :=
    (hasDerivAt_id' _).const_mul (-k)
  rw [hder1.deriv, hder2.deriv, hder3.deriv]
  ring

/-- In the model fields, at time tc + tau and position z = vs·tau, the Lorentz force along x divided by e, −(E_x − vs·B_y), equals k·(tc + (1 + s·vs²/cs²)·tau). The magnetic field thus multiplies the term odd in tau by 1 + s·vs²/cs² and leaves the even term k·tc unchanged. -/
theorem transverse_lorentz_force_on_linear_ramp (tau tc vs k cs s : ℝ) (hvs : 0 < vs) (hk : 0 < k) (hcs : 0 < cs) (hs : 0 < s) :
    -((-k) * (tc + tau) - vs * (s * k * (vs * tau) / cs ^ 2)) = k * (tc + (1 + s * vs ^ 2 / cs ^ 2) * tau) := by
  ring

end ElectronBeamBlankerDuringALinear
